import Mathlib

/-!
# Oxidation against SiO evaporation: steady thickness and time constant of a silica film

A closed silica film on hot silicon lies in an argon flow with a little O₂. Oxygen thickens the film from below by the Deal–Grove law, while SiO evaporates from the outer surface, which is at equilibrium, and is carried off by the flow. The temperature is fixed.

ps is the O₂ pressure at the outer surface. bs is the parabolic rate constant B divided by ps, and ls is the linear rate constant B/A divided by ps, so that A = bs/ls. At film thickness x the growth rate is bs·ps/(bs/ls + 2x). The thickness loss rate is cs/√ps, which defines the coefficient cs. The net rate dx/dt is growth minus loss.

xst is the thickness given by the steady-state formula, and xs is any positive film thickness.
-/

open Real

namespace OxidationAgainstSioEvaporationSteadyThickness

/-- At the film thickness xst = (bs/2)·(ps^(3/2)/cs − 1/ls), the oxide growth rate equals the loss rate by SiO evaporation. -/
theorem growth_rate_eq_loss_rate_at_steady_thickness (bs ls cs ps xst : ℝ) (hbs : 0 < bs) (hls : 0 < ls) (hcs : 0 < cs) (hps : 0 < ps)
    (hne : bs / ls + 2 * xst ≠ 0) (exst : xst = bs / 2 * ((√ps) ^ 3 / cs - 1 / ls)) :
    bs * ps / (bs / ls + 2 * xst) = cs / √ps := by
  subst exst
  grind

/-- The time constant of the film at thickness xs, taken as −1 divided by the derivative of the net rate with respect to thickness, equals (bs/ls + 2xs)²/(2·bs·ps). -/
theorem time_constant_from_net_rate_derivative (bs ls cs ps xs : ℝ) (hbs : 0 < bs) (hls : 0 < ls) (hcs : 0 < cs) (hps : 0 < ps)
    (hxs : 0 < xs) (hne : deriv (fun xs ↦ bs * ps / (bs / ls + 2 * xs) - cs / √ps) xs ≠ 0) :
    (-1) / deriv (fun xs ↦ bs * ps / (bs / ls + 2 * xs) - cs / √ps) xs = (bs / ls + 2 * xs) ^ 2 / (2 * bs * ps) := by
  have hder : HasDerivAt (fun xs ↦ bs * ps / (bs / ls + 2 * xs) - cs / √ps) _ xs :=
    ((hasDerivAt_const _ (bs * ps)).fun_div (((hasDerivAt_id' _).const_mul 2).const_add (bs / ls)) (by positivity)).sub_const (cs / √ps)
  rw [hder.deriv]
  field_simp
  ring

end OxidationAgainstSioEvaporationSteadyThickness
